import Mathlib

/-!
# Deformation density of the LCAO one-electron bond

One electron is shared by two fixed protons, as in H₂⁺. Its state is a linear combination of two real, normalised 1s orbitals with a common exponent, one on each proton. In the theorems, a and b are the positive values of these orbitals at one point of space, and s is their overlap integral, which lies between 0 and 1 and enters only as a number. The values of the even orbital σg and the odd orbital σu at that point are taken as psig = (a + b)/√(2(1 + s)) and psiu = (a − b)/√(2(1 − s)); their squares are the electron densities. The promolecule density pro = (a² + b²)/2 puts half an electron in each unchanged atomic orbital. The deformation density of a state is its density minus pro. The hypothesis √(2(1 − s)) ≠ 0 amounts to s < 1.
-/

open Real

namespace DeformationDensityOfTheLcaoOne

/-- The σg density is the promolecule density plus the cross term ab, all divided by 1 + s. -/
theorem sigma_g_density (a b s pro psig : ℝ) (ha : 0 < a) (hb : 0 < b) (hs : 0 < s)
    (epro : pro = (a ^ 2 + b ^ 2) / 2) (epsig : psig = (a + b) / √(2 * (1 + s))) :
    psig ^ 2 = (pro + a * b) / (1 + s) := by
  subst epsig epro
  field_simp
  rw [Real.sq_sqrt (by positivity)]
  ring

/-- The σu density is the promolecule density minus the cross term ab, all divided by 1 − s. -/
theorem sigma_u_density (a b s pro psiu : ℝ) (ha : 0 < a) (hb : 0 < b) (hs : 0 < s) (hne : √(2 * (1 - s)) ≠ 0)
    (hne1 : 1 - s ≠ 0) (epro : pro = (a ^ 2 + b ^ 2) / 2)
    (epsiu : psiu = (a - b) / √(2 * (1 - s))) :
    psiu ^ 2 = (pro - a * b) / (1 - s) := by
  subst epsiu epro
  grind

/-- The deformation density of σg is (ab − s(a² + b²)/2)/(1 + s). -/
theorem sigma_g_deformation_density (a b s pro psig : ℝ) (ha : 0 < a) (hb : 0 < b) (hs : 0 < s)
    (epro : pro = (a ^ 2 + b ^ 2) / 2) (epsig : psig = (a + b) / √(2 * (1 + s))) :
    psig ^ 2 - pro = (a * b - s * (a ^ 2 + b ^ 2) / 2) / (1 + s) := by
  subst epsig epro
  field_simp
  rw [Real.sq_sqrt (by positivity)]
  ring

/-- Where both atomic orbitals have the same value a, as at the bond midpoint, the ratio of the σg density to the promolecule density is 2/(1 + s). -/
theorem sigma_g_to_promolecule_ratio_at_midpoint (a s : ℝ) (ha : 0 < a) (hs : 0 < s) :
    ((a + a) / √(2 * (1 + s))) ^ 2 / ((a ^ 2 + a ^ 2) / 2) = 2 / (1 + s) := by
  field_simp
  rw [Real.sq_sqrt (by positivity)]
  ring

/-- The deformation density of σu is −(ab − s·pro)/(1 − s). -/
theorem sigma_u_deformation_density (a b s pro psiu : ℝ) (ha : 0 < a) (hb : 0 < b) (hs : 0 < s) (hne : √(2 * (1 - s)) ≠ 0)
    (hne1 : 1 - s ≠ 0) (epro : pro = (a ^ 2 + b ^ 2) / 2)
    (epsiu : psiu = (a - b) / √(2 * (1 - s))) :
    psiu ^ 2 - pro = (-(a * b - s * pro)) / (1 - s) := by
  subst epsiu epro
  grind

/-- The promolecule density is the sum of the σg density with weight (1 + s)/2 and the σu density with weight (1 − s)/2. -/
theorem promolecule_is_weighted_sum_of_sigma_g_and_sigma_u_densities (a b s pro psig psiu : ℝ) (ha : 0 < a) (hb : 0 < b) (hs : 0 < s)
    (hne : √(2 * (1 - s)) ≠ 0) (epro : pro = (a ^ 2 + b ^ 2) / 2)
    (epsig : psig = (a + b) / √(2 * (1 + s))) (epsiu : psiu = (a - b) / √(2 * (1 - s))) :
    (1 + s) / 2 * psig ^ 2 + (1 - s) / 2 * psiu ^ 2 = pro := by
  subst epsiu epsig epro
  grind

end DeformationDensityOfTheLcaoOne
